import Mathlib

/-!
# Level spacing of a neutral atom's valence electron and of a one-electron ion

In the semiclassical approximation, the squared amplitude of a normalized radial wave function is C² = (2/π) dE/dn, where E is the energy and n the principal quantum number, treated as continuous. The level spacing dE/dn thus enters the wave function near the nucleus and the caesium 6s–6p₁/₂ weak matrix element.

Atomic units are used, and two energy formulas are taken as premises. The valence electron of a neutral atom sees unit charge outside the core and has E = −1/(2ν²). Here ν is the effective quantum number, and the quantum defect n − ν is assumed constant, so dE/dn = dE/dν. A one-electron ion of nuclear charge Z has E = −Z²/(2n²).

In the first theorem, s is ν. In the second, s is n and y is Z. Both derivatives are taken with respect to s.
-/

open Real

namespace LevelSpacingOfANeutralAtom

/-- For a positive effective quantum number s, the derivative of the valence electron's energy −1/(2s²) with respect to s is 1/s³. -/
theorem valence_energy_deriv_eq_inverse_cube (s : ℝ) (hs : 0 < s) :
    deriv (fun s ↦ (-1) / (2 * s ^ 2)) s = 1 / s ^ 3 := by
  have hder : HasDerivAt (fun s ↦ (-1) / (2 * s ^ 2)) _ s :=
    (hasDerivAt_const _ (-1)).fun_div (((hasDerivAt_id' _).fun_pow 2).const_mul 2) (by positivity)
  rw [hder.deriv]
  field_simp
  ring

/-- For positive nuclear charge y and positive principal quantum number s, the derivative of the one-electron ion's energy −y²/(2s²) with respect to s is y²/s³. -/
theorem hydrogenic_energy_deriv_eq_charge_sq_div_cube (y s : ℝ) (hy : 0 < y) (hs : 0 < s) :
    deriv (fun s ↦ (-y ^ 2) / (2 * s ^ 2)) s = y ^ 2 / s ^ 3 := by
  have hder : HasDerivAt (fun s ↦ (-y ^ 2) / (2 * s ^ 2)) _ s :=
    (hasDerivAt_const _ (-y ^ 2)).fun_div (((hasDerivAt_id' _).fun_pow 2).const_mul 2) (by positivity)
  rw [hder.deriv]
  field_simp
  ring

end LevelSpacingOfANeutralAtom
